import Mathlib

/-!
# Bond counts on amine nitrogens in a diepoxide–diamine resin

In a model diepoxide–diamine resin, each nitrogen starts with two hydrogens, and a secondary amine hydrogen is assumed twice as reactive as a primary one. The reduced time s obeys ds = 2k·eₚ·dt, with k the rate constant per primary hydrogen and eₚ the concentration of unreacted epoxide groups. Independent nitrogens then gain bonds at unit rate until they have two.

Taken as given are the fractions of nitrogens with zero, one and two new bonds at s, namely n0s = exp(−s), n1s = s·exp(−s) and n2s = 1 − (1+s)·exp(−s), and the mean bond number per nitrogen, mean = 2 − (2+s)·exp(−s).

An extra bond added at an earlier reduced time u raises a nitrogen's expected bond count at s by (1+s−u)·exp(−(s−u)) if it had no bond, and by exp(−(s−u)) if it had one. These two responses are also taken as given.
-/

open Real

namespace BondCountsOnAmineNitrogensIn

/-- For s > 0, the derivative of the one-bond fraction s·exp(−s) with respect to s equals the fraction of nitrogens with no new bond minus the fraction with one. -/
theorem one_bond_fraction_rate_equation (s n0s n1s : ℝ) (hs : 0 < s) (en0s : n0s = exp (-s)) (en1s : n1s = s * exp (-s)) :
    deriv (fun s ↦ s * exp (-s)) s = n0s - n1s := by
  subst en1s en0s
  have hder : HasDerivAt (fun s ↦ s * exp (-s)) _ s :=
    (hasDerivAt_id' _).fun_mul (hasDerivAt_id' _).fun_neg.exp
  rw [hder.deriv]
  ring

/-- For s > 0, the derivative of the tertiary (two-bond) fraction 1 − (1+s)·exp(−s) with respect to s equals the fraction of nitrogens with one new bond. -/
theorem tertiary_fraction_rate_equation (s n1s : ℝ) (hs : 0 < s) (en1s : n1s = s * exp (-s)) :
    deriv (fun s ↦ 1 - (1 + s) * exp (-s)) s = n1s := by
  subst en1s
  have hder : HasDerivAt (fun s ↦ 1 - (1 + s) * exp (-s)) _ s :=
    (((hasDerivAt_id' _).const_add 1).fun_mul (hasDerivAt_id' _).fun_neg.exp).const_sub 1
  rw [hder.deriv]
  ring

/-- For s > 0, the one-bond fraction plus twice the two-bond fraction equals the mean number of new bonds per nitrogen, 2 − (2+s)·exp(−s). -/
theorem bond_fractions_give_mean_bond_number (s mean n1s n2s : ℝ) (hs : 0 < s) (emean : mean = 2 - (2 + s) * exp (-s))
    (en1s : n1s = s * exp (-s)) (en2s : n2s = 1 - (1 + s) * exp (-s)) :
    n1s + 2 * n2s = mean := by
  subst en2s en1s emean
  ring

/-- For positive s and u, the two responses to an extra bond, weighted by the zero-bond fraction exp(−u) and the one-bond fraction u·exp(−u) at time u, sum to the derivative of the mean bond number with respect to s. The sum therefore does not depend on u. -/
theorem weighted_extra_bond_response_eq_deriv_mean (s u : ℝ) (hs : 0 < s) (hu : 0 < u) :
    exp (-u) * (1 + s - u) * exp (-(s - u)) + u * exp (-u) * exp (-(s - u)) = deriv (fun s ↦ 2 - (2 + s) * exp (-s)) s := by
  have hder : HasDerivAt (fun s ↦ 2 - (2 + s) * exp (-s)) _ s :=
    (((hasDerivAt_id' _).const_add 2).fun_mul (hasDerivAt_id' _).fun_neg.exp).const_sub 2
  rw [hder.deriv]
  simp only [Real.exp_add, Real.exp_sub, Real.exp_neg]
  field_simp
  ring

end BondCountsOnAmineNitrogensIn
